import Mathlib

/-!
# Local Stoney formula for a striped film on a plate strip: the two-amplitude model

A Kirchhoff plate strip (thickness h, Poisson ratio nu, bending stiffness Dp, free edges at y = ±b) carries a thin film whose force per length ripples as N₁cos(qx), giving the moment amplitude m1 = N₁h/2. The small deflection is modelled as w = [−a/q² + (c/2)(y² − b²/3)]cos(qx), so a is the width-averaged amplitude of ∂²w/∂x² and c the amplitude of ∂²w/∂y². The average bending energy per area is (Dp/4)[a² + 2·nu·a·c + (1 + gg)c²] − (m1/2)(a + c), where gg = 2(1 − nu)(qb)²/3 + (qb)⁴/45. Its minimising amplitudes, taken as given, enter as aK = a/K and cK = c/K, with K = m1/Dp. Stoney's formula assigns the curvature K/(1 + nu) to N₁. Rg denotes the closed form for the fraction of the force ripple recovered by applying Stoney's formula to the width-averaged mean curvature.
-/

open Real

namespace LocalStoneyFormulaForAStriped

/-- For aK = (1 − nu + gg)/(1 − nu² + gg) and cK = (1 − nu)/(1 − nu² + gg), the amplitude of the width-averaged mean curvature divided by the Stoney curvature, (1 + nu)(aK + cK)/2, equals Rg = (1 + nu)/2 + (1 − nu)(1 − nu²)/[2(1 − nu² + gg)]. -/
theorem mean_curvature_over_stoney_curvature_eq_recovered_fraction (gg nu Rg aK cK : ℝ) (hgg : 0 < gg) (hnu : 0 < nu) (hne : 2 * (1 - nu ^ 2 + gg) ≠ 0)
    (hne1 : 1 - nu ^ 2 + gg ≠ 0)
    (eRg : Rg = (1 + nu) / 2 + (1 - nu) * (1 - nu ^ 2) / (2 * (1 - nu ^ 2 + gg)))
    (eaK : aK = (1 - nu + gg) / (1 - nu ^ 2 + gg)) (ecK : cK = (1 - nu) / (1 - nu ^ 2 + gg)) :
    (1 + nu) * (aK + cK) / 2 = Rg := by
  subst ecK eaK eRg
  field_simp
  ring

/-- At the model's amplitudes a = aK·m1/Dp and c = cK·m1/Dp, the average bending energy per area equals −m1²·Rg/[2·Dp·(1 + nu)]. -/
theorem bending_energy_at_model_amplitudes_in_terms_of_recovered_fraction (Dp m1 gg nu Rg aK cK : ℝ) (hDp : 0 < Dp) (hm1 : 0 < m1) (hgg : 0 < gg) (hnu : 0 < nu)
    (hne : 2 * (1 - nu ^ 2 + gg) ≠ 0) (hne1 : 1 - nu ^ 2 + gg ≠ 0)
    (eRg : Rg = (1 + nu) / 2 + (1 - nu) * (1 - nu ^ 2) / (2 * (1 - nu ^ 2 + gg)))
    (eaK : aK = (1 - nu + gg) / (1 - nu ^ 2 + gg)) (ecK : cK = (1 - nu) / (1 - nu ^ 2 + gg)) :
    Dp * ((aK * m1 / Dp) ^ 2 + 2 * nu * (aK * m1 / Dp) * (cK * m1 / Dp) + (1 + gg) * (cK * m1 / Dp) ^ 2) / 4 - m1 * (aK * m1 / Dp + cK * m1 / Dp) / 2 = (-m1 ^ 2) * Rg / (2 * Dp * (1 + nu)) := by
  subst ecK eaK eRg
  field_simp
  ring

end LocalStoneyFormulaForAStriped
